import Mathlib

/-!
# Monodromy traces of the Gauss equation and the three-site cell of a tight-binding chain

The Gauss hypergeometric equation with parameters a, b, c has monodromy matrices M₀ and M₁ about z=0 and z=1. In the first two theorems p, v and x stand for exp(−2πia), exp(−2πib) and exp(−2πic), restricted to positive real values. The local exponents give α = tr(M₀−1) = x−1, β = tr(M₁−1) = pv/x−1 and tr(M₁M₀) = p+v. With τ = tr[(M₀−1)(M₁−1)], one also has tr(M₁M₀) = 2+α+β+τ.

The end-site Green's function of a semi-infinite tight-binding chain with zero site energy and nearest-neighbour matrix element −t (t>0) obeys a Gauss equation in z = sin²(Φ/2), where Φ is the Bloch phase per cell. In the third theorem x is instead the reduced energy E/t, taken positive, and a three-site cell has z = (2+x)(1−x)²/4.
-/

open Real

namespace MonodromyTracesOfTheGaussEquation

/-- For positive real x, p and v, the value τ = −(x−p)(x−v)/x satisfies the trace relation 2+α+β+τ = p+v, where α = x−1 and β = pv/x−1. -/
theorem tau_satisfies_monodromy_trace_relation (x p v : ℝ) (hx : 0 < x) (hp : 0 < p) (hv : 0 < v) :
    2 + (x - 1) + (p * v / x - 1) - (x - p) * (x - v) / x = p + v := by
  field_simp
  ring

/-- For positive real x, p and v, with α = x−1, β = pv/x−1 and τ = −(x−p)(x−v)/x, the combination αβ−τ equals (1−p)(1−v). -/
theorem alpha_beta_sub_tau_factorization (x p v : ℝ) (hx : 0 < x) (hp : 0 < p) (hv : 0 < v) :
    (x - 1) * (p * v / x - 1) + (x - p) * (x - v) / x = (1 - p) * (1 - v) := by
  field_simp
  ring

/-- For positive reduced energy x = E/t, the variable z = (2+x)(1−x)²/4 of the three-site cell satisfies 1−z = (2−x)(1+x)²/4. -/
theorem three_site_cell_one_sub_z_factorization (x : ℝ) (hx : 0 < x) :
    1 - (2 + x) * (1 - x) ^ 2 / 4 = (2 - x) * (1 + x) ^ 2 / 4 := by
  ring

end MonodromyTracesOfTheGaussEquation
